import Mathlib

/-!
# Nephelauxetic ratios, exchange integrals and ⁴E levels of a d shell at a cubic site

At an octahedral or tetrahedral site, the metal e and t₂ orbitals mix with ligand orbitals. Both sets share the radial function fs^(3/2)·R₀(fs·r), with R₀ that of the free ion, and only one-centre metal terms of repulsion integrals are kept. xe and xt are the metal amplitudes (normalisation factors) of e and t₂. The nephelauxetic ratios b55, b35, b33 (repulsion integral over its free-ion value) belong to integrals with four, two and no t₂ orbitals. G2, G4 are the free-ion Slater integrals F⁽²⁾, F⁽⁴⁾. Br, Cr and likewise Bs, Cs are the free-ion Racah parameters B, C. ktt and kee are the free-ion exchange integrals within t₂ and within e; kbar is the mean e–t₂ one. For d⁵, x is an energy variable measured from ⁶A₁. The expressions for ratios, exchange integrals and ⁴E matrix elements are taken as given.
-/

open Real

namespace NephelauxeticRatiosExchangeIntegralsAndE

/-- The nephelauxetic ratios b33 = fs·xe⁴, b35 = fs·xt²·xe² and b55 = fs·xt⁴ satisfy b35² = b33·b55. -/
theorem nephelauxetic_ratios_form_geometric_progression (fs xt xe b33 b35 b55 : ℝ) (hfs : 0 < fs) (hxt : 0 < xt) (hxe : 0 < xe)
    (eb33 : b33 = fs * xe ^ 4) (eb35 : b35 = fs * xt ^ 2 * xe ^ 2) (eb55 : b55 = fs * xt ^ 4) :
    b35 ^ 2 = b33 * b55 := by
  subst eb55 eb35 eb33
  ring

/-- The exchange integrals ktt = 3B + C, kee = 4B + C and kbar = 2B + C satisfy ktt·kee + kbar² − 2B² = kbar·(ktt + kee). -/
theorem exchange_integral_product_sum_identity (Bs Cs kbar kee ktt : ℝ) (hBs : 0 < Bs) (hCs : 0 < Cs) (ekbar : kbar = 2 * Bs + Cs)
    (ekee : kee = 4 * Bs + Cs) (ektt : ktt = 3 * Bs + Cs) :
    ktt * kee + kbar ^ 2 - 2 * Bs ^ 2 = kbar * (ktt + kee) := by
  subst ektt ekee ekbar
  ring

end NephelauxeticRatiosExchangeIntegralsAndE
